import Mathlib

/-!
# Thermal stress and critical blister radius of a cooled film

An isotropic, linearly elastic film in plane stress, with thickness t, Young's modulus Y and Poisson's ratio n, lies on a rigid substrate. Cooling imposes the elastic strain −e0 in both in-plane directions, where e0 is the substrate's expansion coefficient minus the film's, times the temperature drop. With normal strains p and −e0 and tensor shear strain s, the elastic energy density is Y/(2(1−n²))·[(1−n)(p² + e0² + 2s²) + n(p − e0)²].

A circular debonded patch of radius a is treated as a thin clamped plate with bending rigidity D = Y·t³/(12(1−n²)). Its buckling stress is taken as given: 12·ks·D/(t·a²). Physically ks = ξ₁²/12 ≈ 1.22, with ξ₁ the first positive zero of the Bessel function J₁; here ks is any positive number. The symbol s0 is the magnitude of a uniform equibiaxial compression present before cooling.
-/

open Real

namespace ThermalStressAndCriticalBlisterRadius

/-- The derivative of the elastic energy density with respect to the normal strain p, taken at p = −e0, equals the thermal stress −Y·e0/(1−n), whatever the shear strain s. -/
theorem energy_density_derivative_eq_thermal_stress (Y e0 n s : ℝ) (hY : 0 < Y) (he0 : 0 < e0) (hn : 0 < n) (hne : 2 * (1 - n ^ 2) ≠ 0)
    (hne1 : 1 - n ≠ 0) :
    deriv (fun p ↦ Y / (2 * (1 - n ^ 2)) * ((1 - n) * (p ^ 2 + (-e0) ^ 2 + 2 * s ^ 2) + n * (p + (-e0)) ^ 2)) (-e0) = (-Y) * e0 / (1 - n) := by
  have hder : HasDerivAt (fun p ↦ Y / (2 * (1 - n ^ 2)) * ((1 - n) * (p ^ 2 + (-e0) ^ 2 + 2 * s ^ 2) + n * (p + (-e0)) ^ 2)) _ (-e0) :=
    ((((((hasDerivAt_id' _).fun_pow 2).add_const ((-e0) ^ 2)).add_const (2 * s ^ 2)).const_mul (1 - n)).fun_add ((((hasDerivAt_id' _).add_const (-e0)).fun_pow 2).const_mul n)).const_mul (Y / (2 * (1 - n ^ 2)))
  rw [hder.deriv]
  grind

/-- At the radius a = t·√(ks/((1+n)(e0 + (1−n)·s0/Y))), the buckling stress 12·ks·D/(t·a²) equals the thermal compression Y·e0/(1−n) plus the initial compression s0. -/
theorem buckling_stress_at_critical_radius_eq_thermal_plus_initial_compression (Y t e0 ks s0 n : ℝ) (hY : 0 < Y) (ht : 0 < t) (he0 : 0 < e0) (hks : 0 < ks)
    (hs0 : 0 < s0) (hn : 0 < n)
    (hne : t * (t * √(ks / ((1 + n) * (e0 + (1 - n) * s0 / Y)))) ^ 2 ≠ 0)
    (hne1 : 12 * (1 - n ^ 2) ≠ 0) (hne2 : (1 + n) * (e0 + (1 - n) * s0 / Y) ≠ 0)
    (hne3 : 1 - n ≠ 0) :
    12 * ks * (Y * t ^ 3 / (12 * (1 - n ^ 2))) / (t * (t * √(ks / ((1 + n) * (e0 + (1 - n) * s0 / Y)))) ^ 2) = Y * e0 / (1 - n) + s0 := by
  grind

end ThermalStressAndCriticalBlisterRadius
